import Mathlib

/-!
# Pressure, load and energy of an adhering elastic sphere in the JKR model

An elastic sphere of radius Rs adheres to a flat elastic wafer over a circle of radius a ≪ Rs (Johnson–Kendall–Roberts model). Here d is the approach of its centre from point contact, Ps the tensile load, Ws the work of adhesion per area, Es the contact modulus, and Ks = 4Es/3. At distance r from the axis, the pressure, positive in compression, is q = qone·(1−r²/a²)^(1/2) + qzero·(1−r²/a²)^(−1/2). Its integrals over the contact and the combined surface displacement it causes (Boussinesq's solution) enter as given closed forms. The elastic energy is half the integral of pressure times displacement. The total energy Gtot adds the load's potential energy Ps·d and the adhesion energy −π·Ws·a². The theorems are algebraic steps, with all variables except qone, qzero and Gtot assumed positive.
-/

open Real

namespace PressureLoadAndEnergyOfAn

/-- With qone = 2·Es·a/(π·Rs) and qzero = Es·(d − a²/Rs)/(π·a), the expression for the combined surface displacement equals the approach d minus the undeformed gap r²/(2Rs). -/
theorem pressure_displacement_eq_approach_sub_gap (a d Rs Es r qone qzero : ℝ) (ha : 0 < a) (hd : 0 < d) (hRs : 0 < Rs) (hEs : 0 < Es)
    (hr : 0 < r) (eqone : qone = 2 * Es * a / (π * Rs))
    (eqzero : qzero = Es * (d - a ^ 2 / Rs) / (π * a)) :
    π * qone * (2 * a ^ 2 - r ^ 2) / (4 * Es * a) + π * a * qzero / Es = d - r ^ 2 / (2 * Rs) := by
  subst eqzero eqone
  field_simp
  ring

/-- With these values of qone and qzero, the compressive load 2π·a²·(qone/3 + qzero) equals 2·Es·(a·d − a³/(3Rs)). -/
theorem compressive_load_in_terms_of_approach (a d Rs Es qone qzero : ℝ) (ha : 0 < a) (hd : 0 < d) (hRs : 0 < Rs) (hEs : 0 < Es)
    (eqone : qone = 2 * Es * a / (π * Rs)) (eqzero : qzero = Es * (d - a ^ 2 / Rs) / (π * a)) :
    2 * π * a ^ 2 * (qone / 3 + qzero) = 2 * Es * (a * d - a ^ 3 / (3 * Rs)) := by
  subst eqzero eqone
  field_simp
  ring

/-- With the same qone and qzero, the closed form of the second moment of the pressure, ∫q·r² dA, equals Es·(4a³·d/3 − 4a⁵/(5Rs)). -/
theorem pressure_second_moment_in_terms_of_approach (a d Rs Es qone qzero : ℝ) (ha : 0 < a) (hd : 0 < d) (hRs : 0 < Rs) (hEs : 0 < Es)
    (eqone : qone = 2 * Es * a / (π * Rs)) (eqzero : qzero = Es * (d - a ^ 2 / Rs) / (π * a)) :
    4 * π * a ^ 4 * qone / 15 + 4 * π * a ^ 4 * qzero / 3 = Es * (4 * a ^ 3 * d / 3 - 4 * a ^ 5 / (5 * Rs)) := by
  subst eqzero eqone
  field_simp
  ring

/-- The elastic energy, written as half of the difference between d times the compressive load and the second moment of the pressure divided by 2Rs, equals Es·(a·d² − 2a³·d/(3Rs) + a⁵/(5Rs²)). -/
theorem elastic_energy_in_terms_of_approach (a d Rs Es : ℝ) (ha : 0 < a) (hd : 0 < d) (hRs : 0 < Rs) (hEs : 0 < Es) :
    (d * 2 * Es * (a * d - a ^ 3 / (3 * Rs)) - Es * (4 * a ^ 3 * d / 3 - 4 * a ^ 5 / (5 * Rs)) / (2 * Rs)) / 2 = Es * (a * d ^ 2 - 2 * a ^ 3 * d / (3 * Rs) + a ^ 5 / (5 * Rs ^ 2)) := by
  ring

/-- Completing the square in the approach d turns the elastic energy into Es·a·(d − a²/(3Rs))² + 4·Es·a⁵/(45Rs²). -/
theorem elastic_energy_completed_square (a d Rs Es : ℝ) (ha : 0 < a) (hd : 0 < d) (hRs : 0 < Rs) (hEs : 0 < Es) :
    Es * (a * d ^ 2 - 2 * a ^ 3 * d / (3 * Rs) + a ^ 5 / (5 * Rs ^ 2)) = Es * a * (d - a ^ 2 / (3 * Rs)) ^ 2 + 4 * Es * a ^ 5 / (45 * Rs ^ 2) := by
  ring

/-- With Es = 3Ks/4 and the approach a²/(3Rs) − 2Ps/(3Ks·a), the expression for the compressive load equals −Ps. -/
theorem approach_formula_gives_applied_load (a Rs Ks Ps : ℝ) (ha : 0 < a) (hRs : 0 < Rs) (hKs : 0 < Ks) (hPs : 0 < Ps) :
    2 * (3 * Ks / 4) * (a * (a ^ 2 / (3 * Rs) - 2 * Ps / (3 * Ks * a)) - a ^ 3 / (3 * Rs)) = -Ps := by
  field_simp
  ring

/-- With Es = 3Ks/4 and the approach a²/(3Rs) − 2Ps/(3Ks·a), the elastic energy, the potential energy of the load and the adhesion energy add up to Gtot = Ks·a⁵/(15Rs²) + Ps·a²/(3Rs) − Ps²/(3Ks·a) − π·Ws·a². -/
theorem total_energy_at_fixed_load (a Rs Ks Ws Ps Gtot : ℝ) (ha : 0 < a) (hRs : 0 < Rs) (hKs : 0 < Ks) (hWs : 0 < Ws)
    (hPs : 0 < Ps)
    (eGtot : Gtot = Ks * a ^ 5 / (15 * Rs ^ 2) + Ps * a ^ 2 / (3 * Rs) - Ps ^ 2 / (3 * Ks * a) - π * Ws * a ^ 2) :
    3 * Ks / 4 * (a * (a ^ 2 / (3 * Rs) - 2 * Ps / (3 * Ks * a)) ^ 2 - 2 * a ^ 3 * (a ^ 2 / (3 * Rs) - 2 * Ps / (3 * Ks * a)) / (3 * Rs) + a ^ 5 / (5 * Rs ^ 2)) + Ps * (a ^ 2 / (3 * Rs) - 2 * Ps / (3 * Ks * a)) - π * Ws * a ^ 2 = Gtot := by
  subst eGtot
  field_simp
  ring

end PressureLoadAndEnergyOfAn
